import Mathlib

/-!
# Bethe stopping power with the Joy–Luo correction

A nonrelativistic electron of kinetic energy E slows down in a solid with n atoms per unit volume, Z electrons per atom and mean excitation energy J. The premise is a Bethe stopping power (energy loss per unit path) of (2πe⁴nZ/E) ln(gE/J), where e² is the Gaussian squared charge and g is the constant factor in the argument of the logarithm. The Joy–Luo correction replaces J by J* = J/(1 + kJ/E) with a dimensionless constant k.

In the theorems, x = E/J is the reduced energy, and g and k are any positive numbers. The ratio J*/J is then 1/(1 + k/x), and the corrected stopping power in units of 2πe⁴nZ/J is ln(g(x + k))/x.
-/

open Real

namespace BetheStoppingPowerWithTheJoy

/-- Replacing J by J* changes the argument of the Bethe logarithm from gx to g(x + k). The correction thus shifts the reduced energy in the logarithm by the constant k. -/
theorem corrected_bethe_log_argument_eq_shifted_energy (x g k : ℝ) (hx : 0 < x) (hg : 0 < g) (hk : 0 < k) :
    g * x / (1 / (1 + k / x)) = g * (x + k) := by
  field_simp

/-- The derivative of the corrected stopping power ln(g(x + k))/x with respect to the reduced energy x is [x/(x + k) − ln(g(x + k))]/x². -/
theorem deriv_corrected_stopping_power (x g k : ℝ) (hx : 0 < x) (hg : 0 < g) (hk : 0 < k) :
    deriv (fun x ↦ log (g * (x + k)) / x) x = (x / (x + k) - log (g * (x + k))) / x ^ 2 := by
  have hder : HasDerivAt (fun x ↦ log (g * (x + k)) / x) _ x :=
    ((((hasDerivAt_id' _).add_const k).const_mul g).log (by positivity)).fun_div (hasDerivAt_id' _) (by positivity)
  rw [hder.deriv]
  field_simp

end BetheStoppingPowerWithTheJoy
